import Mathlib

/-!
# Voltage division across a floating p-GaN gate layer

A floating p-GaN layer lies between junction 1 (to the metal) and junction 2 (to the channel). Each junction is a differential capacitance (C1, C2) in parallel with a differential conductance (G1, G2), all constant and per gate area. A small gate voltage step V is applied and held. Junction 1 takes the fraction kap of V right after an ideal step and gam in the end; tau is the time constant between them. shift is the change in turn-on voltage read by a fast sweep just after a long hold ends.

In the last theorem, junction 1 contains an insulator of thickness di and permittivity ei above p-GaN of permittivity es, depleted to width w. N is the elementary charge times the uniform ionised acceptor density, sf the constant interface charge per area, and N·w − sf the metal charge per area.
-/

open Real

namespace VoltageDivisionAcrossAFloatingP

/-- At time zero, the exponential expression for the voltage across junction 1 during the hold equals the capacitive share V·C2/(C1 + C2). -/
theorem hold_voltage_at_time_zero (C1 C2 G1 G2 V : ℝ) (hC1 : 0 < C1) (hC2 : 0 < C2) (hG1 : 0 < G1) (hG2 : 0 < G2)
    (hV : 0 < V) :
    V * (G2 / (G1 + G2) + (C2 / (C1 + C2) - G2 / (G1 + G2)) * exp ((-0) / ((C1 + C2) / (G1 + G2)))) = V * C2 / (C1 + C2) := by
  simp
  ring

/-- The final share of junction 1 minus its initial share equals (C1·G2 − C2·G1)/((G1 + G2)·(C1 + C2)). -/
theorem final_minus_initial_share (C1 C2 G1 G2 gam kap : ℝ) (hC1 : 0 < C1) (hC2 : 0 < C2) (hG1 : 0 < G1) (hG2 : 0 < G2)
    (egam : gam = G2 / (G1 + G2)) (ekap : kap = C2 / (C1 + C2)) :
    gam - kap = (C1 * G2 - C2 * G1) / ((G1 + G2) * (C1 + C2)) := by
  subst ekap egam
  field_simp
  ring

/-- The time constant tau is the mean of the junctions' own time constants C1/G1 and C2/G2, weighted by their conductances. -/
theorem time_constant_eq_weighted_mean (C1 C2 G1 G2 tau : ℝ) (hC1 : 0 < C1) (hC2 : 0 < C2) (hG1 : 0 < G1) (hG2 : 0 < G2)
    (etau : tau = (C1 + C2) / (G1 + G2)) :
    (G1 * (C1 / G1) + G2 * (C2 / G2)) / (G1 + G2) = tau := by
  subst etau
  field_simp

/-- The turn-on shift written with the two shares, V·(gam − kap)/(1 − kap), equals V·(C1·G2 − C2·G1)/(C1·(G1 + G2)). -/
theorem turn_on_shift_from_shares (C1 C2 G1 G2 V gam kap shift : ℝ) (hC1 : 0 < C1) (hC2 : 0 < C2) (hG1 : 0 < G1)
    (hG2 : 0 < G2) (hV : 0 < V) (hne : 1 - kap ≠ 0) (egam : gam = G2 / (G1 + G2))
    (ekap : kap = C2 / (C1 + C2))
    (eshift : shift = V * (C1 * G2 - C2 * G1) / (C1 * (G1 + G2))) :
    V * (gam - kap) / (1 - kap) = shift := by
  subst eshift ekap egam
  grind

/-- The derivative of the potential difference across junction 1 with respect to the depletion width, divided by that of the metal charge, is di/ei + w/es. This is the sum of the inverse capacitances per area of the insulator and the depletion layer. -/
theorem inverse_capacitance_of_insulator_and_depletion_layer (N w di ei es sf : ℝ) (hN : 0 < N) (hw : 0 < w) (hdi : 0 < di) (hei : 0 < ei)
    (hes : 0 < es) (hsf : 0 < sf) (hne : deriv (fun w ↦ N * w - sf) w ≠ 0) :
    deriv (fun w ↦ (N * w - sf) * di / ei + N * w ^ 2 / (2 * es)) w / deriv (fun w ↦ N * w - sf) w = di / ei + w / es := by
  have hder1 : HasDerivAt (fun w ↦ (N * w - sf) * di / ei + N * w ^ 2 / (2 * es)) _ w :=
    (((((hasDerivAt_id' _).const_mul N).sub_const sf).mul_const di).div_const ei).fun_add ((((hasDerivAt_id' _).fun_pow 2).const_mul N).div_const (2 * es))
  have hder2 : HasDerivAt (fun w ↦ N * w - sf) _ w :=
    ((hasDerivAt_id' _).const_mul N).sub_const sf
  rw [hder1.deriv, hder2.deriv]
  field_simp
  ring

end VoltageDivisionAcrossAFloatingP
